import Mathlib

/-!
# Live-end loss and molecule count in molecular layer deposition

A film grows from two bifunctional precursors dosed in alternating pulses. In each pulse every live end (a surface group able to bind the next precursor) is bound by an incoming molecule. A molecule that binds one end carries a new live end; one that binds two carries none. This second event, a closure, is the only way live ends are lost.

d is the number of live ends per area before a pulse. In reciprocal_density_step, f is the fraction of live ends lost by closure in the pulse; in molecules_added_eq_mean_density, f is the number of closures per area.

The last theorem concerns a convex curve of density against pulse number, over one pulse. There b is the slope of the chord minus that of the left tangent, and g is the slope of the right tangent minus that of the chord.
-/

open Real

namespace LiveEndLossAndMoleculeCount

/-- When a pulse removes the fraction f of the live ends, the reciprocal of their density rises by (f/d)/(1 − f). -/
theorem reciprocal_density_step (d f : ℝ) (hd : 0 < d) (hf : 0 < f) (hne : d * (1 - f) ≠ 0) (hne1 : 1 - f ≠ 0) :
    1 / (d * (1 - f)) - 1 / d = f / d / (1 - f) := by
  field_simp
  ring

/-- The number of molecules added per area in a pulse, one for each live end after the pulse and one for each closure, is the mean of the live-end densities before and after the pulse. -/
theorem molecules_added_eq_mean_density (d f : ℝ) (hd : 0 < d) (hf : 0 < f) :
    d - 2 * f + f = (d + (d - 2 * f)) / 2 := by
  ring

/-- The area of the triangle formed by the chord and the two tangents is bg/(2(b + g)). The value (b + g)/8 exceeds it by exactly (b − g)²/(8(b + g)). -/
theorem slope_bound_sub_triangle_area (g b : ℝ) (hg : 0 < g) (hb : 0 < b) :
    (b + g) / 8 - b * g / (2 * (b + g)) = (b - g) ^ 2 / (8 * (b + g)) := by
  field_simp
  ring

end LiveEndLossAndMoleculeCount
